import Mathlib

/-!
# Surface acoustic wave under a conducting sheet: charge relaxation, dispersion integrand and attenuation

A surface acoustic wave on a piezoelectric substrate drives currents in a thin sheet of real, constant conductance s. Fields are quasi-static, and the coupling is weak.

The wave has angular frequency ω and wavenumber k, written q. The sheet charge relaxes in the time τ = ε/(s·k), where ε is the vacuum permittivity plus the effective substrate permittivity. Then a = ω·τ, and th is the phase of the wave's own surface potential, cos th in units of its amplitude. In the same units ph is the total surface potential, and ph − cos th is the part made by the sheet charge.

In the Kramers–Kronig integral, w is the integration frequency times τ. Frequency times the dissipative part of the sheet's response is proportional to w²/(1 + w²).

K2 is the coupling coefficient K² = 2(v₀ − vₘ)/v₀, with v₀ the wave velocity on the free surface and vₘ that on the shorted surface.
-/

open Real

namespace SurfaceAcousticWaveUnderAConducting

/-- The total potential ph obeys charge conservation in the sheet: a times the phase derivative of the sheet charge's potential equals −ph. -/
theorem sheet_potential_satisfies_charge_conservation (a th ph : ℝ) (ha : 0 < a) (eph : ph = (a ^ 2 * cos th - a * sin th) / (1 + a ^ 2)) :
    a * deriv (fun th ↦ (a ^ 2 * cos th - a * sin th) / (1 + a ^ 2) - cos th) th = -ph := by
  subst eph
  have hder : HasDerivAt (fun th ↦ (a ^ 2 * cos th - a * sin th) / (1 + a ^ 2) - cos th) _ th :=
    ((((hasDerivAt_id' _).cos.const_mul (a ^ 2)).fun_sub ((hasDerivAt_id' _).sin.const_mul a)).div_const (1 + a ^ 2)).fun_sub (hasDerivAt_id' _).cos
  rw [hder.deriv]
  field_simp
  ring

/-- With its value at w = a subtracted, the numerator w²/(1 + w²) of the Kramers–Kronig integrand cancels the denominator w² − a². For w ≠ a the quotient is 1/((1 + w²)(1 + a²)). -/
theorem subtracted_kramers_kronig_integrand (a w : ℝ) (ha : 0 < a) (hw : 0 < w) (hne : w ^ 2 - a ^ 2 ≠ 0) :
    (w ^ 2 / (1 + w ^ 2) - a ^ 2 / (1 + a ^ 2)) / (w ^ 2 - a ^ 2) = 1 / ((1 + w ^ 2) * (1 + a ^ 2)) := by
  field_simp
  ring

/-- The amplitude attenuation coefficient q·(K2/2)·x/(1 + x²) equals q·K2/4 at x = 1, where the sheet conductance s equals v₀·ε. -/
theorem attenuation_at_unit_conductance_ratio (K2 q : ℝ) (hK2 : 0 < K2) (hq : 0 < q) :
    q * (K2 / 2) * 1 / (1 + 1 ^ 2) = q * K2 / 4 := by
  ring

end SurfaceAcousticWaveUnderAConducting
